import Mathlib

/-!
# Best-fit deformation gradient and residual for the nearest neighbours in strained zinc blende

An atom in a zinc-blende crystal has four nearest neighbours, at p(1,1,1), p(1,−1,−1), p(−1,1,−1) and p(−1,−1,1) from it in the unstrained reference crystal. The axes x, y, z lie along the cube edges, and the reference bond length is √3·p. Relaxation moves the atoms by a deformation map of second degree, and the neighbours' sublattice has an additional uniform shift. One Cartesian component is considered: n1 to n4 are this component of the relaxed vectors from the central atom to the four neighbours, in the order above, and w1 is that of the shift. For the same component of the map, f1, f2, f3 are the first derivatives with respect to the reference coordinates x, y, z at the central atom, and g11, g22, g33, g12, g13, g23 are the second derivatives, with 1, 2, 3 standing for x, y, z.
-/

open Real

namespace BestFitDeformationGradientAndResidual

/-- The x-entry of the least-squares deformation gradient for the four neighbours equals the true derivative f1 plus an error p·g23. The error comes from the mixed second derivative with respect to y and z. -/
theorem best_fit_gradient_eq_derivative_add_mixed_term (w1 f1 f2 f3 g11 g22 g33 g12 g13 g23 p n1 n2 n3 n4 : ℝ) (hp : 0 < p)
    (en1 : n1 = w1 + f1 * p + f2 * p + f3 * p + g11 * p ^ 2 / 2 + g22 * p ^ 2 / 2 + g33 * p ^ 2 / 2 + g12 * p * p + g13 * p * p + g23 * p * p)
    (en2 : n2 = w1 + f1 * p + f2 * (-p) + f3 * (-p) + g11 * p ^ 2 / 2 + g22 * (-p) ^ 2 / 2 + g33 * (-p) ^ 2 / 2 + g12 * p * (-p) + g13 * p * (-p) + g23 * (-p) * (-p))
    (en3 : n3 = w1 + f1 * (-p) + f2 * p + f3 * (-p) + g11 * (-p) ^ 2 / 2 + g22 * p ^ 2 / 2 + g33 * (-p) ^ 2 / 2 + g12 * (-p) * p + g13 * (-p) * (-p) + g23 * p * (-p))
    (en4 : n4 = w1 + f1 * (-p) + f2 * (-p) + f3 * p + g11 * (-p) ^ 2 / 2 + g22 * (-p) ^ 2 / 2 + g33 * p ^ 2 / 2 + g12 * (-p) * (-p) + g13 * (-p) * p + g23 * (-p) * p) :
    3 / (4 * 3 * p ^ 2) * p * (n1 + n2 - n3 - n4) = f1 + p * g23 := by
  subst en4 en3 en2 en1
  field_simp
  ring

/-- The mean of the four relaxed neighbour components equals the sublattice shift plus one sixth of the squared reference bond length times the Laplacian of the map component. -/
theorem mean_neighbour_component_eq_shift_add_laplacian (w1 f1 f2 f3 g11 g22 g33 g12 g13 g23 p n1 n2 n3 n4 : ℝ) (hp : 0 < p)
    (en1 : n1 = w1 + f1 * p + f2 * p + f3 * p + g11 * p ^ 2 / 2 + g22 * p ^ 2 / 2 + g33 * p ^ 2 / 2 + g12 * p * p + g13 * p * p + g23 * p * p)
    (en2 : n2 = w1 + f1 * p + f2 * (-p) + f3 * (-p) + g11 * p ^ 2 / 2 + g22 * (-p) ^ 2 / 2 + g33 * (-p) ^ 2 / 2 + g12 * p * (-p) + g13 * p * (-p) + g23 * (-p) * (-p))
    (en3 : n3 = w1 + f1 * (-p) + f2 * p + f3 * (-p) + g11 * (-p) ^ 2 / 2 + g22 * p ^ 2 / 2 + g33 * (-p) ^ 2 / 2 + g12 * (-p) * p + g13 * (-p) * (-p) + g23 * p * (-p))
    (en4 : n4 = w1 + f1 * (-p) + f2 * (-p) + f3 * p + g11 * (-p) ^ 2 / 2 + g22 * (-p) ^ 2 / 2 + g33 * p ^ 2 / 2 + g12 * (-p) * (-p) + g13 * (-p) * p + g23 * (-p) * p) :
    (n1 + n2 + n3 + n4) / 4 = w1 + 3 * p ^ 2 / 6 * (g11 + g22 + g33) := by
  subst en4 en3 en2 en1
  ring

/-- The contribution of one Cartesian component to the non-affine residual, which is the sum of squares left over by the best linear fit, equals four times the square of the mean relaxed neighbour component. -/
theorem non_affine_residual_eq_four_mul_mean_sq (w1 f1 f2 f3 g11 g22 g33 g12 g13 g23 p n1 n2 n3 n4 : ℝ) (hp : 0 < p)
    (en1 : n1 = w1 + f1 * p + f2 * p + f3 * p + g11 * p ^ 2 / 2 + g22 * p ^ 2 / 2 + g33 * p ^ 2 / 2 + g12 * p * p + g13 * p * p + g23 * p * p)
    (en2 : n2 = w1 + f1 * p + f2 * (-p) + f3 * (-p) + g11 * p ^ 2 / 2 + g22 * (-p) ^ 2 / 2 + g33 * (-p) ^ 2 / 2 + g12 * p * (-p) + g13 * p * (-p) + g23 * (-p) * (-p))
    (en3 : n3 = w1 + f1 * (-p) + f2 * p + f3 * (-p) + g11 * (-p) ^ 2 / 2 + g22 * p ^ 2 / 2 + g33 * (-p) ^ 2 / 2 + g12 * (-p) * p + g13 * (-p) * (-p) + g23 * p * (-p))
    (en4 : n4 = w1 + f1 * (-p) + f2 * (-p) + f3 * p + g11 * (-p) ^ 2 / 2 + g22 * (-p) ^ 2 / 2 + g33 * p ^ 2 / 2 + g12 * (-p) * (-p) + g13 * (-p) * p + g23 * (-p) * p) :
    n1 ^ 2 + n2 ^ 2 + n3 ^ 2 + n4 ^ 2 - ((n1 + n2 - n3 - n4) ^ 2 + (n1 - n2 + n3 - n4) ^ 2 + (n1 - n2 - n3 + n4) ^ 2) / 4 = 4 * ((n1 + n2 + n3 + n4) / 4) ^ 2 := by
  subst en4 en3 en2 en1
  ring

end BestFitDeformationGradientAndResidual
